import Mathlib

/-!
# Transmission across an abrupt heterojunction step

An electron wave meets the abrupt, flat junction between two semiconductors, coming from side 1. Each side has one isotropic parabolic band with constant effective mass. The envelope function F and (1/m) dF/dz, with m the local mass and z the coordinate normal to the junction, are continuous at the interface. With normal velocities v₁ and v₂, the transmitted fraction of the flux is then T = 4v₁v₂/(v₁ + v₂)².

m1 and m2 are the effective masses on sides 1 and 2. g is the excess of the side 1 mass over m2, so that m2 + g stands for the mass on side 1. U is the height of the band edge of side 2 above that of side 1. u is the velocity ratio v₂/v₁. r0 is the reflection amplitude of F at normal incidence when the band edges are level.
-/

open Real

namespace TransmissionAcrossAnAbruptHeterojunctionStep

/-- At normal incidence on an upward band-edge step U, from the side whose mass is larger by g, the transmitted fraction is 1 at the energy U(m2 + g)/g, counted from the band edge of side 1. -/
theorem transmission_eq_one_at_reflectionless_energy (m2 U g : ℝ) (hm2 : 0 < m2) (hU : 0 < U) (hg : 0 < g)
    (hne : (√(2 * (U * (m2 + g) / g) / (m2 + g)) + √(2 * (U * (m2 + g) / g - U) / m2)) ^ 2 ≠ 0) :
    4 * √(2 * (U * (m2 + g) / g) / (m2 + g)) * √(2 * (U * (m2 + g) / g - U) / m2) / (√(2 * (U * (m2 + g) / g) / (m2 + g)) + √(2 * (U * (m2 + g) / g - U) / m2)) ^ 2 = 1 := by
  grind

/-- The derivative of the transmitted fraction 4u/(1 + u)² with respect to the velocity ratio u is 4(1 − u)/(1 + u)³. -/
theorem deriv_transmission_wrt_velocity_ratio (u : ℝ) (hu : 0 < u) :
    deriv (fun u ↦ 4 * u / (1 + u) ^ 2) u = 4 * (1 - u) / (1 + u) ^ 3 := by
  have hder : HasDerivAt (fun u ↦ 4 * u / (1 + u) ^ 2) _ u :=
    ((hasDerivAt_id' _).const_mul 4).fun_div (((hasDerivAt_id' _).const_add 1).fun_pow 2) (by positivity)
  rw [hder.deriv]
  field_simp
  ring

/-- For a pure mass step at normal incidence, the standing wave on side 1 has extremal densities (1 + r0)², found at the interface, and (1 − r0)². The ratio of the first to the second is m2/m1. -/
theorem standing_wave_density_ratio_eq_mass_ratio (m1 m2 r0 : ℝ) (hm1 : 0 < m1) (hm2 : 0 < m2) (hne : 1 - r0 ≠ 0)
    (er0 : r0 = (√m2 - √m1) / (√m2 + √m1)) :
    ((1 + r0) / (1 - r0)) ^ 2 = m2 / m1 := by
  subst er0
  grind

end TransmissionAcrossAnAbruptHeterojunctionStep
